import Mathlib

/-!
# Algebra of the two-dimensional infrared line shape of a fluctuating vibration

A vibrational frequency fluctuates about ω₀ as a classical, stationary Gaussian process with correlation function C and line shape function g, plus an independent motionally narrowed part with dephasing rate Γ. In the absorptive two-dimensional infrared spectrum S, x and y are the excitation and detection angular frequencies minus ω₀; ξ=(x+y)/√2 and η=(x−y)/√2 run along and across the diagonal.

Dl is √C(0), and r is C(t₂)/C(0) at waiting time t₂. For slow fluctuations and Γ=0, S is proportional to exp[−(x²−2r·xy+y²)/(2Dl²(1−r²))].

The times t1 and t3 are the intervals between the first two pulses and after the third; Xs is the covariance of the phases accumulated during them. With w(t)=exp[−g(t)−Γt], Ds and Ns are the integrals of w(t1)w(t3) times (t1²+t3²)cosh(Xs)/2 and t1·t3·sinh(Xs), respectively, over positive t1 and t3. To second order near the peak, S=S(0,0)−Ds(x²+y²)+2Ns·xy.
-/

open Real

namespace AlgebraOfTheTwoDimensionalInfrared

/-- For Dl > 0 and positive r ≠ 1, the negated exponent of the slow-limit line in diagonal coordinates, ξ²/(2Dl²(1 + r)) + η²/(2Dl²(1 − r)), equals the bivariate Gaussian form (x² − 2r·xy + y²)/(2Dl²(1 − r²)). -/
theorem gaussian_exponent_diagonal_form_eq_bivariate_form (Dl x y r : ℝ) (hDl : 0 < Dl) (hr : 0 < r) (hne : 4 * Dl ^ 2 * (1 - r) ≠ 0)
    (hne1 : 2 * Dl ^ 2 * (1 - r ^ 2) ≠ 0) :
    (x + y) ^ 2 / (4 * Dl ^ 2 * (1 + r)) + (x - y) ^ 2 / (4 * Dl ^ 2 * (1 - r)) = (x ^ 2 - 2 * r * x * y + y ^ 2) / (2 * Dl ^ 2 * (1 - r ^ 2)) := by
  grind

/-- For r > 0, completing the square in the detection offset y writes the quadratic form x² − 2r·xy + y² of the slow-limit line as (y − r·x)² + (1 − r²)x². -/
theorem slow_limit_quadratic_form_completed_square (x y r : ℝ) (hr : 0 < r) :
    x ^ 2 - 2 * r * x * y + y ^ 2 = (y - r * x) ^ 2 + (1 - r ^ 2) * x ^ 2 := by
  ring

/-- For positive t1 and t3, the integrand of Ds − Ns without the factor w(t1)w(t3) equals one quarter of (t1 − t3)² exp(Xs) + (t1 + t3)² exp(−Xs). -/
theorem integrand_difference_eq_weighted_sum_of_squares (t1 t3 Xs : ℝ) (ht1 : 0 < t1) (ht3 : 0 < t3) :
    (t1 ^ 2 + t3 ^ 2) / 2 * cosh Xs - t1 * t3 * sinh Xs = ((t1 - t3) ^ 2 * exp Xs + (t1 + t3) ^ 2 * exp (-Xs)) / 4 := by
  simp only [Real.sinh_eq, Real.cosh_eq, Real.tanh_eq_sinh_div_cosh]
  field_simp
  ring

/-- For positive Ds and Ns, the second-order drop of the spectrum from its peak, Ds(x² + y²) − 2Ns·xy, equals (Ds − Ns)ξ² + (Ds + Ns)η² in the coordinates along and across the diagonal. -/
theorem peak_quadratic_form_in_diagonal_coordinates (Ds Ns x y : ℝ) (hDs : 0 < Ds) (hNs : 0 < Ns) :
    Ds * (x ^ 2 + y ^ 2) - 2 * Ns * x * y = (Ds - Ns) * (x + y) ^ 2 / 2 + (Ds + Ns) * (x - y) ^ 2 / 2 := by
  ring

end AlgebraOfTheTwoDimensionalInfrared
